import Mathlib

/-!
# CUSUM chart for a small increase in resist-thickness variance

A CUSUM chart watches the thickness of spin-coated resist, with one independent Gaussian reading per wafer, for a rise in variance at known mean. It adds up the log-likelihood ratios (scores) of the readings, restarts at zero whenever the sum would turn negative, and alarms once the sum reaches the threshold H > 0. The mean score per wafer after the change is k > 0. For a small change, the score has mean k after the change and −k in control, with variance 2k in both cases, to leading order. In this limit, the mean number of wafers until the alarm, from the chart value w, is taken as

after the change: (H − w + exp(−H) − exp(−w))/k
in control: (exp(H) − exp(w) − H + w)/k.
-/

open Real

namespace CusumChartForASmallIncrease

/-- The mean delay after the change, as a function of the starting chart value w, has zero slope at w = 0. -/
theorem deriv_mean_delay_at_zero (k H : ℝ) (hk : 0 < k) (hH : 0 < H) :
    deriv (fun w ↦ (H - w + exp (-H) - exp (-w)) / k) 0 = 0 := by
  have hder : HasDerivAt (fun w ↦ (H - w + exp (-H) - exp (-w)) / k) _ 0 :=
    ((((hasDerivAt_id' _).const_sub H).add_const (exp (-H))).fun_sub (hasDerivAt_id' _).fun_neg.exp).div_const k
  rw [hder.deriv]
  norm_num

/-- The in-control mean time to a false alarm, as a function of the starting chart value w, has zero slope at w = 0. -/
theorem deriv_in_control_mean_time_at_zero (k H : ℝ) (hk : 0 < k) (hH : 0 < H) :
    deriv (fun w ↦ (exp H - exp w - H + w) / k) 0 = 0 := by
  have hder : HasDerivAt (fun w ↦ (exp H - exp w - H + w) / k) _ 0 :=
    ((((hasDerivAt_id' _).exp.const_sub (exp H)).sub_const H).fun_add (hasDerivAt_id' _)).div_const k
  rw [hder.deriv]
  norm_num

/-- For a chart that starts at zero, the formula for the mean delay after the change gives (H − 1 + exp(−H))/k wafers. -/
theorem mean_delay_from_zero (k H : ℝ) (hk : 0 < k) (hH : 0 < H) :
    (H - 0 + exp (-H) - exp (-0)) / k = (H - 1 + exp (-H)) / k := by
  simp
  ring

/-- For a chart that starts at zero, the formula for the in-control mean time to a false alarm gives (exp(H) − H − 1)/k wafers. -/
theorem in_control_mean_time_from_zero (k H : ℝ) (hk : 0 < k) (hH : 0 < H) :
    (exp H - exp 0 - H + 0) / k = (exp H - H - 1) / k := by
  simp
  ring

end CusumChartForASmallIncrease
